import Mathlib

/-!
# Hole polaron hopping between two O sites in Al₂O₃: slopes of the barrier and of the lower energy surface

A self-trapped hole in Al₂O₃ moves between two O sites while staying in its electronic ground state. The model has two orthonormal hole states, one per site, and a classical lattice. With the hole held on either site, the energy is a parabola in the lattice coordinate u, with equal stiffness for both sites and minima at u = −1 (site 1) and u = +1 (site 2).

L is the reorganisation energy: the energy needed to distort the lattice from u = −1 to u = +1 with the hole held on site 1. The matrix element between the two states is −Jx, independent of u. For equal minimum energies and 2Jx < L, the hopping barrier is L/4 · (1 − 2Jx/L)². An offset d between the sites raises the parabola of site 1 by d/2 and lowers that of site 2 by d/2.
-/

open Real

namespace HolePolaronHoppingBetweenTwoO

/-- The derivative of the barrier expression L/4 · (1 − 2Jx/L)² with respect to the coupling Jx, at fixed L, is −(1 − 2Jx/L). -/
theorem deriv_barrier_wrt_coupling (L Jx : ℝ) (hL : 0 < L) (hJx : 0 < Jx) :
    deriv (fun Jx ↦ L / 4 * (1 - 2 * Jx / L) ^ 2) Jx = -(1 - 2 * Jx / L) := by
  have hder : HasDerivAt (fun Jx ↦ L / 4 * (1 - 2 * Jx / L) ^ 2) _ Jx :=
    (((((hasDerivAt_id' _).const_mul 2).div_const L).const_sub 1).fun_pow 2).const_mul (L / 4)
  rw [hder.deriv]
  grind

/-- The derivative of the barrier expression L/4 · (1 − 2Jx/L)² with respect to the reorganisation energy L, at fixed Jx, is 1/4 − Jx²/L². -/
theorem deriv_barrier_wrt_reorganisation_energy (L Jx : ℝ) (hL : 0 < L) (hJx : 0 < Jx) :
    deriv (fun L ↦ L / 4 * (1 - 2 * Jx / L) ^ 2) L = 1 / 4 - Jx ^ 2 / L ^ 2 := by
  have hder : HasDerivAt (fun L ↦ L / 4 * (1 - 2 * Jx / L) ^ 2) _ L :=
    ((hasDerivAt_id' _).div_const 4).fun_mul ((((hasDerivAt_const _ (2 * Jx)).fun_div (hasDerivAt_id' _) (by positivity)).const_sub 1).fun_pow 2)
  rw [hder.deriv]
  grind

/-- With an offset d > 0 between the sites, the derivative of the lower energy surface with respect to u at the midpoint u = 0 is −L·d / (2√(d² + 4Jx²)). -/
theorem lower_surface_slope_at_midpoint_with_offset (L Jx d : ℝ) (hL : 0 < L) (hJx : 0 < Jx) (hd : 0 < d) :
    deriv (fun u ↦ L * (1 + u ^ 2) / 4 - √((L * u + d) ^ 2 + 4 * Jx ^ 2) / 2) 0 = (-L) * d / (2 * √(d ^ 2 + 4 * Jx ^ 2)) := by
  have hder : HasDerivAt (fun u ↦ L * (1 + u ^ 2) / 4 - √((L * u + d) ^ 2 + 4 * Jx ^ 2) / 2) _ 0 :=
    (((((hasDerivAt_id' _).fun_pow 2).const_add 1).const_mul L).div_const 4).fun_sub (((((((hasDerivAt_id' _).const_mul L).add_const d).fun_pow 2).add_const (4 * Jx ^ 2)).sqrt (by positivity)).div_const 2)
  rw [hder.deriv]
  ring

end HolePolaronHoppingBetweenTwoO
